import Mathlib

/-!
# The Adam–Gibbs relation and the Vogel–Fulcher–Tammann law of a supercooled liquid

A supercooled liquid at temperature T is assumed to have configurational heat capacity T·ds/dT = Kc/T, with configurational entropy s per unit vanishing at the Kauzmann temperature TK, so s = Kc(1/TK − 1/T). For its relaxation time τ, the Adam–Gibbs relation is ln(τ/τ₀) = Aa/(T·s), and the Vogel–Fulcher–Tammann (VFT) law is ln(τ/τ₀) = Ds·TK/(T − TK). Kc and Aa are constant energies, Ds a number, τ₀ a constant time.

A rearranging droplet of N units is postulated to have free energy gg·√N − sg·N in units of k_B·T, where sg = s/k_B and gg = √(ε/(k_B·T)), with ε a constant mismatch energy. v is the relative displacement of √N from the barrier position gg/(2·sg).

With glass temperature Tg, x = Tg/T, r = TK/Tg, and m₀ is log₁₀(τ/τ₀) at Tg. The Arrhenius line is log₁₀(τ/τ₀) = m₀·x. Finally, y = 1/T.
-/

open Real

namespace TheAdamGibbsRelationAndThe

/-- With the entropy s = Kc(1/TK − 1/T), the Adam–Gibbs exponent Aa/(T·s) equals (Aa/Kc)·TK/(T − TK) for T ≠ TK. This is the VFT exponent with Ds = Aa/Kc. -/
theorem adam_gibbs_exponent_has_vft_form (T TK Kc Aa : ℝ) (hT : 0 < T) (hTK : 0 < TK) (hKc : 0 < Kc) (hAa : 0 < Aa)
    (hne : T * Kc * (1 / TK - 1 / T) ≠ 0) (hne1 : T - TK ≠ 0) :
    Aa / (T * Kc * (1 / TK - 1 / T)) = Aa / Kc * TK / (T - TK) := by
  field_simp

/-- At √N = (1 + v)·gg/(2·sg) with v > 0, the droplet's reduced free energy gg·√N − sg·N equals the barrier height gg²/(4·sg) times 1 − v². -/
theorem droplet_free_energy_is_inverted_parabola (gg sg v : ℝ) (hgg : 0 < gg) (hsg : 0 < sg) (hv : 0 < v) :
    gg * ((1 + v) * gg / (2 * sg)) - sg * ((1 + v) * gg / (2 * sg)) ^ 2 = gg ^ 2 / (4 * sg) * (1 - v ^ 2) := by
  field_simp
  ring

/-- The VFT curve log₁₀(τ/τ₀)/m₀ = (1 − r)x/(1 − rx) has the derivative (1 − r)/(1 − rx)² with respect to x = Tg/T. -/
theorem vft_slope_in_scaled_inverse_temperature (x r : ℝ) (hx : 0 < x) (hr : 0 < r) (hne : 1 - r * x ≠ 0) (hne1 : (1 - r * x) ^ 2 ≠ 0) :
    deriv (fun x ↦ (1 - r) * x / (1 - r * x)) x = (1 - r) / (1 - r * x) ^ 2 := by
  have hder : HasDerivAt (fun x ↦ (1 - r) * x / (1 - r * x)) _ x :=
    ((hasDerivAt_id' _).const_mul (1 - r)).fun_div (((hasDerivAt_id' _).const_mul r).const_sub 1) hne
  rw [hder.deriv]
  ring

/-- The derivative of the VFT exponent with respect to the inverse temperature y, which is the apparent activation energy divided by k_B, equals Ds·TK/(1 − TK·y)². -/
theorem vft_apparent_activation_energy (TK Ds y : ℝ) (hTK : 0 < TK) (hDs : 0 < Ds) (hy : 0 < y) (hne : 1 / y - TK ≠ 0)
    (hne1 : (1 - TK * y) ^ 2 ≠ 0) :
    deriv (fun y ↦ Ds * TK / (1 / y - TK)) y = Ds * TK / (1 - TK * y) ^ 2 := by
  have hder : HasDerivAt (fun y ↦ Ds * TK / (1 / y - TK)) _ y :=
    (hasDerivAt_const _ (Ds * TK)).fun_div (((hasDerivAt_const _ 1).fun_div (hasDerivAt_id' _) (by positivity)).sub_const TK) hne
  rw [hder.deriv]
  field_simp
  ring

/-- In units of m₀, the Arrhenius line x minus the VFT curve (1 − r)x/(1 − rx) equals r·x(1 − x)/(1 − rx). -/
theorem gap_between_arrhenius_line_and_vft_curve (x r : ℝ) (hx : 0 < x) (hr : 0 < r) (hne : 1 - r * x ≠ 0) :
    x - (1 - r) * x / (1 - r * x) = r * x * (1 - x) / (1 - r * x) := by
  grind

/-- The gap between the Arrhenius line and the VFT curve, divided by m₀·r, is x(1 − x)/(1 − rx). Its derivative with respect to x is (1 − 2x + rx²)/(1 − rx)². -/
theorem derivative_of_arrhenius_vft_gap (x r : ℝ) (hx : 0 < x) (hr : 0 < r) (hne : 1 - r * x ≠ 0) (hne1 : (1 - r * x) ^ 2 ≠ 0) :
    deriv (fun x ↦ x * (1 - x) / (1 - r * x)) x = (1 - 2 * x + r * x ^ 2) / (1 - r * x) ^ 2 := by
  have hder : HasDerivAt (fun x ↦ x * (1 - x) / (1 - r * x)) _ x :=
    ((hasDerivAt_id' _).fun_mul ((hasDerivAt_id' _).const_sub 1)).fun_div (((hasDerivAt_id' _).const_mul r).const_sub 1) hne
  rw [hder.deriv]
  ring

/-- For the entropy s = (Aa/Ds)(1/TK − 1/T), at which the Adam–Gibbs and VFT exponents agree, the configurational heat capacity T·ds/dT equals Aa/(Ds·T). -/
theorem heat_capacity_from_vft_entropy (T TK Aa Ds : ℝ) (hT : 0 < T) (hTK : 0 < TK) (hAa : 0 < Aa) (hDs : 0 < Ds) :
    T * deriv (fun T ↦ Aa / Ds * (1 / TK - 1 / T)) T = Aa / (Ds * T) := by
  have hder : HasDerivAt (fun T ↦ Aa / Ds * (1 / TK - 1 / T)) _ T :=
    (((hasDerivAt_const _ 1).fun_div (hasDerivAt_id' _) (by positivity)).const_sub (1 / TK)).const_mul (Aa / Ds)
  rw [hder.deriv]
  field_simp
  ring

end TheAdamGibbsRelationAndThe
